import Mathlib

/-!
# Algebraic steps toward the microcanonical fluctuation formula for the heat capacity

A classical gas with f > 2 momentum components has kinetic energy K, a potential energy depending only on positions, and fixed total energy. Angle brackets denote microcanonical averages. The entropy is k ln Ω, with k Boltzmann's constant and Ω the phase volume. The resulting relation for the heat capacity C, k/C = 1 − (1 − 2/f)⟨K⟩⟨1/K⟩, is taken as given.

In the theorems, a = f/2, and x is the relative deviation of the kinetic energy, K = ⟨K⟩(1 + x). The symbol rr stands for the relative variance ⟨x²⟩ and rho for the remainder ⟨x³/(1 + x)⟩, so that ⟨K⟩⟨1/K⟩ = 1 + rr − rho. The fluctuation formula defines an approximate heat capacity C_fl by a·k/C_fl = 1 − a·rr. The theorems are algebraic identities in which x, rr, rho and a are real numbers assumed positive.
-/

open Real

namespace AlgebraicStepsTowardTheMicrocanonicalFluctuation

/-- For a positive relative deviation x of the kinetic energy, the ratio ⟨K⟩/K = 1/(1 + x) equals 1 − x + x² minus the remainder x³/(1 + x). -/
theorem inverse_kinetic_energy_expansion_with_remainder (x : ℝ) (hx : 0 < x) :
    1 / (1 + x) = 1 - x + x ^ 2 - x ^ 3 / (1 + x) := by
  field_simp
  ring

/-- For positive rr, rho and a, the expression for a·k/C, with 1 + rr − rho in place of ⟨K⟩⟨1/K⟩, equals 1 − (a − 1)(rr − rho). -/
theorem scaled_inverse_heat_capacity_in_variance_and_remainder (rr rho a : ℝ) (hrr : 0 < rr) (hrho : 0 < rho) (ha : 0 < a) :
    a * (1 - (1 - 1 / a) * (1 + rr - rho)) = 1 - (a - 1) * (rr - rho) := by
  field_simp
  ring

/-- For positive rr, rho and a, the expression 1 − (a − 1)(rr − rho) for a·k/C minus the fluctuation expression 1 − a·rr for a·k/C_fl equals rr + (a − 1)·rho. -/
theorem exact_minus_fluctuation_scaled_inverse_heat_capacity (rr rho a : ℝ) (hrr : 0 < rr) (hrho : 0 < rho) (ha : 0 < a) :
    1 - (a - 1) * (rr - rho) - (1 - a * rr) = rr + (a - 1) * rho := by
  ring

end AlgebraicStepsTowardTheMicrocanonicalFluctuation
